import Mathlib

/-!
# Peak and step heights of the Hartree-exchange-correlation potential in a model of stretched H₂

In a model of stretched H₂ in a static field, the electron density along the bond coordinate x is proportional to exp(−2κL(x − x₀)) + exp(2κR(x − x₀)): two atomic tails with positive decay constants κL and κR, equal at x₀. The Hartree-exchange-correlation potential is assumed to be a peak of height U plus a step of height S, namely U sech²u + (S/2)(1 + tanh u), with u = (κL + κR)(x − x₀).

Requiring that this potential exert no net force (the zero-force theorem) gives S = 4bU, where b = (κR − κL)/(κR + κL). Its maximum then lies B = U(1 + b)² above the left plateau. These relations are taken as given. In the theorems, rr is the ratio κL/κR, so (1 − rr)/(1 + rr) is b.
-/

open Real

namespace PeakAndStepHeightsOfThe

/-- For a positive ratio rr of decay constants, with b = (1 − rr)/(1 + rr) and (1 + b)² nonzero, 1/(1 + b)² equals (1 + rr)²/4. In the model this is U/B, the peak height divided by the barrier height. -/
theorem peak_to_barrier_ratio_from_decay_ratio (rr : ℝ) (hrr : 0 < rr) (hne : (1 + (1 - rr) / (1 + rr)) ^ 2 ≠ 0) :
    1 / (1 + (1 - rr) / (1 + rr)) ^ 2 = (1 + rr) ^ 2 / 4 := by
  field_simp
  ring

/-- For a positive ratio rr of decay constants, with b = (1 − rr)/(1 + rr) and (1 + b)² nonzero, 4b/(1 + b)² equals 1 − rr². In the model this is S/B, the step height divided by the barrier height. -/
theorem step_to_barrier_ratio_from_decay_ratio (rr : ℝ) (hrr : 0 < rr) (hne : (1 + (1 - rr) / (1 + rr)) ^ 2 ≠ 0) :
    4 * ((1 - rr) / (1 + rr)) / (1 + (1 - rr) / (1 + rr)) ^ 2 = 1 - rr ^ 2 := by
  field_simp
  ring

end PeakAndStepHeightsOfThe
